import Mathlib

/-!
# Schmid factor and glide distances in a silicon neck tilted from [111]

A silicon neck under uniaxial stress has its axis parallel to (1 + e1, 1 + e2, 1 + e3), where e1 + e2 + e3 = 0 and q = e1² + e2² + e3². Six {111}⟨110⟩ slip systems are labelled ij with i ≠ j: the plane normal has its minus sign at index i, and the slip direction has its zero at index j. Dislocations glide with a velocity equal to one common mobility times the resolved shear stress. Their glide distance on system ij in a given time is zij, taken as kk·(1 − 2ei)·(1 − ej/2). Here kk > 0 is the product of mobility, stress magnitude, time and √6/9, divided by 1 + q/3.
-/

open Real

namespace SchmidFactorAndGlideDistancesIn

/-- For the plane (−1 1 1) and the slip direction [110], the product of the cosines of the angles that the neck axis makes with the plane normal and with the slip direction is (√6/9)·(1 − 2e1)·(1 − e3/2)/(1 + q/3). -/
theorem schmid_factor_of_system_13 (e1 e2 e3 q : ℝ) (hne : √6 * ((1 + e1) ^ 2 + (1 + e2) ^ 2 + (1 + e3) ^ 2) ≠ 0)
    (hne1 : 1 + q / 3 ≠ 0) (ee3 : e3 = (-e1) - e2) (eq : q = e1 ^ 2 + e2 ^ 2 + e3 ^ 2) :
    ((-(1 + e1)) + (1 + e2) + (1 + e3)) * (1 + e1 + (1 + e2)) / (√6 * ((1 + e1) ^ 2 + (1 + e2) ^ 2 + (1 + e3) ^ 2)) = √6 / 9 * (1 - 2 * e1) * (1 - e3 / 2) / (1 + q / 3) := by
  subst eq ee3
  grind

/-- The two glide distances on the plane (−1 1 1) add up to kk·(2 − 7e1/2 − e1²). -/
theorem sum_of_distances_on_plane_1 (e1 e2 kk z12 e3 z13 : ℝ) (hkk : 0 < kk) (ez12 : z12 = kk * (1 - 2 * e1) * (1 - e2 / 2))
    (ee3 : e3 = (-e1) - e2) (ez13 : z13 = kk * (1 - 2 * e1) * (1 - e3 / 2)) :
    z12 + z13 = kk * (2 - 7 * e1 / 2 - e1 ^ 2) := by
  subst ez13 ee3 ez12
  ring

/-- The two glide distances along the slip direction [011] add up to kk·(2 + e1 − e1²). -/
theorem sum_of_distances_along_direction_011 (e1 e2 kk z21 e3 z31 : ℝ) (hkk : 0 < kk) (ez21 : z21 = kk * (1 - 2 * e2) * (1 - e1 / 2))
    (ee3 : e3 = (-e1) - e2) (ez31 : z31 = kk * (1 - 2 * e3) * (1 - e1 / 2)) :
    z21 + z31 = kk * (2 + e1 - e1 ^ 2) := by
  subst ez31 ee3 ez21
  ring

/-- The sum of the two glide distances along [011] minus the sum of the two on the plane (−1 1 1) equals 9·kk·e1/2. -/
theorem direction_sum_minus_plane_sum (e1 e2 kk z12 e3 z13 z21 z31 : ℝ) (hkk : 0 < kk)
    (ez12 : z12 = kk * (1 - 2 * e1) * (1 - e2 / 2)) (ee3 : e3 = (-e1) - e2)
    (ez13 : z13 = kk * (1 - 2 * e1) * (1 - e3 / 2))
    (ez21 : z21 = kk * (1 - 2 * e2) * (1 - e1 / 2))
    (ez31 : z31 = kk * (1 - 2 * e3) * (1 - e1 / 2)) :
    z21 + z31 - z12 - z13 = 9 * kk * e1 / 2 := by
  subst ez31 ez21 ez13 ee3 ez12
  ring

/-- The glide distances on the six slip systems add up to kk·(6 − q). -/
theorem sum_of_all_six_distances (e1 e2 kk e3 q z12 z13 z21 z23 z31 z32 : ℝ) (hkk : 0 < kk) (ee3 : e3 = (-e1) - e2)
    (eq : q = e1 ^ 2 + e2 ^ 2 + e3 ^ 2) (ez12 : z12 = kk * (1 - 2 * e1) * (1 - e2 / 2))
    (ez13 : z13 = kk * (1 - 2 * e1) * (1 - e3 / 2))
    (ez21 : z21 = kk * (1 - 2 * e2) * (1 - e1 / 2))
    (ez23 : z23 = kk * (1 - 2 * e2) * (1 - e3 / 2))
    (ez31 : z31 = kk * (1 - 2 * e3) * (1 - e1 / 2))
    (ez32 : z32 = kk * (1 - 2 * e3) * (1 - e2 / 2)) :
    z12 + z13 + z21 + z23 + z31 + z32 = kk * (6 - q) := by
  subst ez32 ez31 ez23 ez21 ez13 ez12 eq ee3
  ring

/-- The glide distances on the systems 12, 23 and 31 add up to kk·(3 + e1·e2 + e2·e3 + e3·e1). -/
theorem sum_of_distances_12_23_31 (e1 e2 kk e3 z12 z23 z31 : ℝ) (hkk : 0 < kk) (ee3 : e3 = (-e1) - e2)
    (ez12 : z12 = kk * (1 - 2 * e1) * (1 - e2 / 2))
    (ez23 : z23 = kk * (1 - 2 * e2) * (1 - e3 / 2))
    (ez31 : z31 = kk * (1 - 2 * e3) * (1 - e1 / 2)) :
    z12 + z23 + z31 = kk * (3 + e1 * e2 + e2 * e3 + e3 * e1) := by
  subst ez31 ez23 ez12 ee3
  ring

/-- The glide distances on the systems 21, 32 and 13 add up to kk·(3 + e1·e2 + e2·e3 + e3·e1). -/
theorem sum_of_distances_21_32_13 (e1 e2 kk e3 z13 z21 z32 : ℝ) (hkk : 0 < kk) (ee3 : e3 = (-e1) - e2)
    (ez13 : z13 = kk * (1 - 2 * e1) * (1 - e3 / 2))
    (ez21 : z21 = kk * (1 - 2 * e2) * (1 - e1 / 2))
    (ez32 : z32 = kk * (1 - 2 * e3) * (1 - e2 / 2)) :
    z21 + z32 + z13 = kk * (3 + e1 * e2 + e2 * e3 + e3 * e1) := by
  subst ez32 ez21 ez13 ee3
  ring

end SchmidFactorAndGlideDistancesIn
